import Mathlib

/-!
# Diffusion with saturable traps and ion capture by a charged trap

A mobile impurity with free concentration c and diffusivity D exchanges with immobile traps of density N, each holding at most one impurity. In local equilibrium with binding constant k, the trapped concentration is N·k·c/(1 + k·c), and the total is the free plus the trapped concentration. Only free impurities carry flux, −D times the gradient of c. Deff is the effective diffusivity, which relates the same flux to the gradient of the total.

For capture of a positive ion by a single negative trap, x is the distance from the trap's centre and D the ion's diffusivity. The attraction is unscreened, and rc is the distance at which its energy equals the thermal energy in magnitude. Ions are absorbed at radius b. cr is the ion concentration at x divided by that far away.
-/

open Real

namespace DiffusionWithSaturableTrapsAndIon

/-- The free impurity's diffusivity D, divided by the derivative of the total concentration with respect to the free concentration c, equals D/(1 + k·N/(1 + k·c)²). -/
theorem effective_diffusivity_from_slope_of_total (c N k D Deff : ℝ) (hc : 0 < c) (hN : 0 < N) (hk : 0 < k) (hD : 0 < D)
    (hne : deriv (fun c ↦ c + N * k * c / (1 + k * c)) c ≠ 0)
    (eDeff : Deff = D / (1 + k * N / (1 + k * c) ^ 2)) :
    D / deriv (fun c ↦ c + N * k * c / (1 + k * c)) c = Deff := by
  subst eDeff
  have hder : HasDerivAt (fun c ↦ c + N * k * c / (1 + k * c)) _ c :=
    (hasDerivAt_id' _).fun_add (((hasDerivAt_id' _).const_mul (N * k)).fun_div (((hasDerivAt_id' _).const_mul k).const_add 1) (by positivity))
  rw [hder.deriv]
  ring

/-- The derivative of the effective diffusivity with respect to the free concentration c is 2·D·k²·N/((1 + k·c)³·g²), where g = 1 + k·N/(1 + k·c)². -/
theorem deriv_effective_diffusivity_wrt_free_concentration (c N k D : ℝ) (hc : 0 < c) (hN : 0 < N) (hk : 0 < k) (hD : 0 < D) :
    deriv (fun c ↦ D / (1 + k * N / (1 + k * c) ^ 2)) c = 2 * D * k ^ 2 * N / ((1 + k * c) ^ 3 * (1 + k * N / (1 + k * c) ^ 2) ^ 2) := by
  have hder : HasDerivAt (fun c ↦ D / (1 + k * N / (1 + k * c) ^ 2)) _ c :=
    (hasDerivAt_const _ D).fun_div (((hasDerivAt_const _ (k * N)).fun_div ((((hasDerivAt_id' _).const_mul k).const_add 1).fun_pow 2) (by positivity)).const_add 1) (by positivity)
  rw [hder.deriv]
  field_simp
  ring

/-- For the concentration profile cr, the inward ion current through a sphere of radius x, per unit of far concentration, is 4π·D·rc/(1 − exp(−rc/b)), whatever the radius. -/
theorem capture_current_independent_of_radius (D x rc b cr : ℝ) (hD : 0 < D) (hx : 0 < x) (hrc : 0 < rc) (hb : 0 < b)
    (hne : 1 - exp ((-rc) / b) ≠ 0)
    (ecr : cr = (1 - exp (rc / x - rc / b)) / (1 - exp ((-rc) / b))) :
    4 * π * x ^ 2 * D * (deriv (fun x ↦ (1 - exp (rc / x - rc / b)) / (1 - exp ((-rc) / b))) x + cr * rc / x ^ 2) = 4 * π * D * rc / (1 - exp ((-rc) / b)) := by
  subst ecr
  have hder : HasDerivAt (fun x ↦ (1 - exp (rc / x - rc / b)) / (1 - exp ((-rc) / b))) _ x :=
    ((((hasDerivAt_const _ rc).fun_div (hasDerivAt_id' _) (by positivity)).sub_const (rc / b)).exp.const_sub 1).div_const (1 - exp ((-rc) / b))
  rw [hder.deriv]
  field_simp
  ring

end DiffusionWithSaturableTrapsAndIon
